import Mathlib

/-!
# Particle in a box with a uniformly moving wall

A particle of mass Ms, initially in level n, moves freely between impenetrable walls at 0 and Lt = La + vs·t. Here t is time, La the initial width, vs the constant wall speed, x position and hb the reduced Planck constant. At width L, level n has eigenfunction phin = √(2/L)·sin(nπx/L) and energy Eₙ(L) = n²π²hb²/(2·Ms·L²). The dimensionless wall speed is et = Ms·vs·Lt/hb; in the last theorem, es and p are its initial and current values. With u = x/Lt, the phase factor exp(i·et·u²/2) serves to reduce the problem to a fixed interval.

Two results are background, not proved here: the matrix element of u²/2 between levels m ≠ n has magnitude 4mn/(π²(m²−n²)²), and the relative deviation of the mean energy from Eₙ(Lt) is at most [es²+p²+2·es·p·(1+nπ/2)]/(n²π²).
-/

open Real

namespace ParticleInABoxWithA

/-- At fixed position x, the derivative of the eigenfunction phin with respect to the width L is −phin/(2L) − √(2/L)·(nπx/L²)·cos(nπx/L). -/
theorem eigenfunction_derivative_with_respect_to_width (x L n phin : ℝ) (hx : 0 < x) (hL : 0 < L) (hn : 0 < n)
    (ephin : phin = √(2 / L) * sin (n * π * x / L)) :
    deriv (fun L ↦ √(2 / L) * sin (n * π * x / L)) L = (-phin) / (2 * L) - √(2 / L) * n * π * x / L ^ 2 * cos (n * π * x / L) := by
  subst ephin
  have hder : HasDerivAt (fun L ↦ √(2 / L) * sin (n * π * x / L)) _ L :=
    (((hasDerivAt_const _ 2).fun_div (hasDerivAt_id' _) (by positivity)).sqrt (by positivity)).fun_mul ((hasDerivAt_const _ (n * π * x)).fun_div (hasDerivAt_id' _) (by positivity)).sin
  rw [hder.deriv]
  grind

/-- The dynamical phase (n²π²/2)·(hb/(Ms·vs·La) − hb/(Ms·vs·Lt)) has the time derivative Eₙ(Lt)/hb. -/
theorem dynamical_phase_rate_eq_energy_over_hbar (t Ms hb vs La n Lt : ℝ) (ht : 0 < t) (hMs : 0 < Ms) (hhb : 0 < hb) (hvs : 0 < vs)
    (hLa : 0 < La) (hn : 0 < n) (eLt : Lt = La + vs * t) :
    deriv (fun t ↦ n ^ 2 * π ^ 2 / 2 * (1 / (Ms * vs * La / hb) - 1 / (Ms * vs * (La + vs * t) / hb))) t = n ^ 2 * π ^ 2 * hb ^ 2 / (2 * Ms * Lt ^ 2) / hb := by
  subst eLt
  have hder : HasDerivAt (fun t ↦ n ^ 2 * π ^ 2 / 2 * (1 / (Ms * vs * La / hb) - 1 / (Ms * vs * (La + vs * t) / hb))) _ t :=
    (((hasDerivAt_const _ 1).fun_div (((((hasDerivAt_id' _).const_mul vs).const_add La).const_mul (Ms * vs)).div_const hb) (by positivity)).const_sub (1 / (Ms * vs * La / hb))).const_mul (n ^ 2 * π ^ 2 / 2)
  rw [hder.deriv]
  field_simp
  ring

/-- At constant wall speed, the time derivative of the dimensionless speed et, multiplied by Ms·Lt²/hb, equals et². -/
theorem scaled_rate_of_dimensionless_speed_eq_its_square (t Ms hb vs La Lt et : ℝ) (ht : 0 < t) (hMs : 0 < Ms) (hhb : 0 < hb) (hvs : 0 < vs)
    (hLa : 0 < La) (eLt : Lt = La + vs * t) (eet : et = Ms * vs * Lt / hb) :
    Ms * Lt ^ 2 / hb * deriv (fun t ↦ Ms * vs * (La + vs * t) / hb) t = et ^ 2 := by
  subst eet eLt
  have hder : HasDerivAt (fun t ↦ Ms * vs * (La + vs * t) / hb) _ t :=
    ((((hasDerivAt_id' _).const_mul vs).const_add La).const_mul (Ms * vs)).div_const hb
  rw [hder.deriv]
  ring

/-- The flow velocity belonging to the phase et·x²/(2·Lt²), that is, hb/Ms times the derivative of this phase with respect to x, equals vs·x/Lt. -/
theorem flow_velocity_of_quadratic_phase_is_linear_in_position (x t Ms hb vs La Lt : ℝ) (hx : 0 < x) (ht : 0 < t) (hMs : 0 < Ms) (hhb : 0 < hb)
    (hvs : 0 < vs) (hLa : 0 < La) (eLt : Lt = La + vs * t) :
    hb / Ms * deriv (fun x ↦ Ms * vs * (La + vs * t) / hb * x ^ 2 / (2 * (La + vs * t) ^ 2)) x = vs * x / Lt := by
  subst eLt
  have hder : HasDerivAt (fun x ↦ Ms * vs * (La + vs * t) / hb * x ^ 2 / (2 * (La + vs * t) ^ 2)) _ x :=
    (((hasDerivAt_id' _).fun_pow 2).const_mul (Ms * vs * (La + vs * t) / hb)).div_const (2 * (La + vs * t) ^ 2)
  rw [hder.deriv]
  field_simp
  ring

/-- For the neighbouring level m = n + 1, the expression 4mn/(π²(m² − n²)²) for the magnitude of the matrix element of u²/2 equals (1 − 1/(2n + 1)²)/π². -/
theorem neighbouring_level_matrix_element_simplified (n : ℝ) (hn : 0 < n) (hne : π ^ 2 * ((n + 1) ^ 2 - n ^ 2) ^ 2 ≠ 0) :
    4 * (n + 1) * n / (π ^ 2 * ((n + 1) ^ 2 - n ^ 2) ^ 2) = (1 - 1 / (2 * n + 1) ^ 2) / π ^ 2 := by
  grind

/-- The numerator es² + p² + 2·es·p·(1 + nπ/2) of the bound on the relative deviation of the mean energy equals (es + p)² + nπ·es·p. -/
theorem mean_energy_bound_numerator_regrouped (es p n : ℝ) (hes : 0 < es) (hp : 0 < p) (hn : 0 < n) :
    es ^ 2 + p ^ 2 + 2 * es * p * (1 + n * π / 2) = (es + p) ^ 2 + n * π * es * p := by
  ring

end ParticleInABoxWithA
